import Mathlib

/-!
# Capacitance of a depleted gate in series with its oxide

A planar n-type gate (x>0, permittivity es) is abruptly depleted beside a charge-free oxide of capacitance Cx. Charges and capacitances are per area. rho is the elementary charge times the uniform active donor density. Vv is the voltage across oxide and gate together, at fixed channel surface potential.

The potential lies ψ·f(x/wd) below that of the neutral interior, where ψ is the drop across the gate, wd the depletion width, and f a shape with f(0)=1 and f(s)=0 for s≥1. With Aa=∫₀¹f′²ds and Bb=∫₀¹f ds, equilibrium minimises

½Cx(Vv−ψ)² + Aa·es·ψ²/(2wd) + Bb·rho·ψ·wd.

The gate charge is Q=Cx(Vv−ψ), and the capacitance is dQ/dVv. When both ψ and wd vary, the shape affects Q only through κ=(9/4)·Aa·Bb. For f=(1−s)^p with p>1/2, Aa=p²/(2p−1) and Bb=1/(p+1). The parabola (p=2) has κ=1, which appears as an explicit factor 1.
-/

open Real

namespace CapacitanceOfADepletedGateIn

/-- With the width wd held fixed and the drop across the gate given by ψ = (Cx·Vv − Bb·rho·wd)/(Cx + Aa·es/wd), the capacitance C = dQ/dVv, assumed nonzero, obeys 1/C = 1/Cx + wd/(Aa·es), independent of bias. -/
theorem inverse_capacitance_at_frozen_width (Cx es rho wd Vv Aa Bb : ℝ) (hCx : 0 < Cx) (hes : 0 < es) (hrho : 0 < rho) (hwd : 0 < wd)
    (hVv : 0 < Vv) (hAa : 0 < Aa) (hBb : 0 < Bb)
    (hne : deriv (fun Vv ↦ Cx * (Vv - (Cx * Vv - Bb * rho * wd) / (Cx + Aa * es / wd))) Vv ≠ 0) :
    1 / deriv (fun Vv ↦ Cx * (Vv - (Cx * Vv - Bb * rho * wd) / (Cx + Aa * es / wd))) Vv = 1 / Cx + wd / (Aa * es) := by
  have hder : HasDerivAt (fun Vv ↦ Cx * (Vv - (Cx * Vv - Bb * rho * wd) / (Cx + Aa * es / wd))) _ Vv :=
    ((hasDerivAt_id' _).fun_sub ((((hasDerivAt_id' _).const_mul Cx).sub_const (Bb * rho * wd)).div_const (Cx + Aa * es / wd))).const_mul Cx
  rw [hder.deriv]
  field_simp
  ring

/-- The shape factor κ = (9/4)·p²/((2p − 1)(p + 1)) of the profile (1 − s)^p equals 1 + (p − 2)²/(4(2p − 1)(p + 1)). -/
theorem shape_factor_of_power_profile (p : ℝ) (hp : 0 < p) (hne : (2 * p - 1) * (p + 1) ≠ 0)
    (hne1 : 4 * (2 * p - 1) * (p + 1) ≠ 0) :
    9 / 4 * p ^ 2 / ((2 * p - 1) * (p + 1)) = 1 + (p - 2) ^ 2 / (4 * (2 * p - 1) * (p + 1)) := by
  grind

/-- For the parabolic profile u(x) = rho·(wd − x)²/(2·es), the quantity −es·u′(0) at the oxide interface equals rho·wd, the donor charge in the depleted layer. -/
theorem parabola_surface_displacement_eq_depletion_charge (es rho wd : ℝ) (hes : 0 < es) (hrho : 0 < rho) (hwd : 0 < wd) :
    (-es) * deriv (fun x ↦ rho * (wd - x) ^ 2 / (2 * es)) 0 = rho * wd := by
  have hder : HasDerivAt (fun x ↦ rho * (wd - x) ^ 2 / (2 * es)) _ 0 :=
    ((((hasDerivAt_id' _).const_sub wd).fun_pow 2).const_mul rho).div_const (2 * es)
  rw [hder.deriv]
  field_simp
  ring

/-- For Vv > 0, the gate charge at κ = 1, Q = (rho·es/Cx)·(√(1 + 2·Cx²·Vv/(rho·es)) − 1), has the differential capacitance dQ/dVv = Cx/√(1 + 2·Cx²·Vv/(rho·es)). -/
theorem depleted_gate_capacitance_vs_voltage (Cx es rho Vv : ℝ) (hCx : 0 < Cx) (hes : 0 < es) (hrho : 0 < rho) (hVv : 0 < Vv) :
    deriv (fun Vv ↦ 1 * rho * es / Cx * (√(1 + 2 * Cx ^ 2 * Vv / (1 * rho * es)) - 1)) Vv = Cx / √(1 + 2 * Cx ^ 2 * Vv / (rho * es)) := by
  have hder : HasDerivAt (fun Vv ↦ 1 * rho * es / Cx * (√(1 + 2 * Cx ^ 2 * Vv / (1 * rho * es)) - 1)) _ Vv :=
    ((((((hasDerivAt_id' _).const_mul (2 * Cx ^ 2)).div_const (1 * rho * es)).const_add 1).sqrt (by positivity)).sub_const 1).const_mul (1 * rho * es / Cx)
  rw [hder.deriv]
  field_simp

end CapacitanceOfADepletedGateIn
